import Mathlib

/-!
# Virial relations and rovibrational levels in the bond-charge model of a diatomic molecule

A diatomic molecule with nuclear separation R, electron mass m and Coulomb strength kap has energy E(R). The virial relations give kinetic energy T = −d(RE)/dR and Coulomb energy V = 2E+R·dE/dR. The bond-charge model assumes T = −W0+W2/R², so E = W0−2·W2/(Rs·R)+W2/R², with asymptote W0 (taken positive in the theorems), equilibrium length Rs and force constant ks = 2·W2/Rs⁴. The well depth is D = ks·Rs²/2, and r = R/Rs. Charges +q/2 at each nucleus and −q midway supply the 1/R term, giving q² = 4·ks·Rs³/7 in atomic units.

For nuclear reduced mass μ, define Bₑ = ħ²/(2μ·Rs²) and g = Rs²·√(μ·ks)/ħ, so D = Bₑ·g². With vibrational and rotational quantum numbers v and J, put s = v+½, y = J(J+1) and lam = √(g²+¼+y). Levels have binding energy D·g²/(s+lam)² below W0. The variable t means r−1 or 1/s, as indicated.
-/

open Real

namespace VirialRelationsAndRovibrationalLevelsIn

/-- For the sample function E = m·kap²·exp(−m·kap·R)/(1 + m·kap·R), which has the form required by dimensional analysis with ħ = 1, kap·∂E/∂kap equals 2E + R·∂E/∂R. -/
theorem coulomb_virial_identity_for_sample_energy (R m kap : ℝ) (hR : 0 < R) (hm : 0 < m) (hkap : 0 < kap) :
    kap * deriv (fun kap ↦ m * kap ^ 2 * exp ((-m) * kap * R) / (1 + m * kap * R)) kap = 2 * m * kap ^ 2 * exp ((-m) * kap * R) / (1 + m * kap * R) + R * deriv (fun R ↦ m * kap ^ 2 * exp ((-m) * kap * R) / (1 + m * kap * R)) R := by
  have hder1 : HasDerivAt (fun kap ↦ m * kap ^ 2 * exp ((-m) * kap * R) / (1 + m * kap * R)) _ kap :=
    ((((hasDerivAt_id' _).fun_pow 2).const_mul m).fun_mul (((hasDerivAt_id' _).const_mul (-m)).mul_const R).exp).fun_div ((((hasDerivAt_id' _).const_mul m).mul_const R).const_add 1) (by positivity)
  have hder2 : HasDerivAt (fun R ↦ m * kap ^ 2 * exp ((-m) * kap * R) / (1 + m * kap * R)) _ R :=
    (((hasDerivAt_id' _).const_mul ((-m) * kap)).exp.const_mul (m * kap ^ 2)).fun_div (((hasDerivAt_id' _).const_mul (m * kap)).const_add 1) (by positivity)
  rw [hder1.deriv, hder2.deriv]
  field_simp
  ring

/-- On the model curve, the virial expression −d(RE)/dR for the kinetic energy equals −W0 + W2/R². -/
theorem virial_kinetic_energy_of_model_curve (R W0 W2 Rs : ℝ) (hR : 0 < R) (hW0 : 0 < W0) (hW2 : 0 < W2) (hRs : 0 < Rs) :
    -deriv (fun R ↦ R * (W0 - 2 * W2 / (Rs * R) + W2 / R ^ 2)) R = (-W0) + W2 / R ^ 2 := by
  have hder : HasDerivAt (fun R ↦ R * (W0 - 2 * W2 / (Rs * R) + W2 / R ^ 2)) _ R :=
    (hasDerivAt_id' _).fun_mul ((((hasDerivAt_const _ (2 * W2)).fun_div ((hasDerivAt_id' _).const_mul Rs) (by positivity)).const_sub W0).fun_add ((hasDerivAt_const _ W2).fun_div ((hasDerivAt_id' _).fun_pow 2) (by positivity)))
  rw [hder.deriv]
  field_simp
  ring

/-- On the model curve, the virial expression 2E + R·dE/dR for the Coulomb energy equals 2·W0 − 2·W2/(Rs·R). -/
theorem virial_coulomb_energy_of_model_curve (R W0 W2 Rs Emod : ℝ) (hR : 0 < R) (hW0 : 0 < W0) (hW2 : 0 < W2) (hRs : 0 < Rs)
    (eEmod : Emod = W0 - 2 * W2 / (Rs * R) + W2 / R ^ 2) :
    2 * Emod + R * deriv (fun R ↦ W0 - 2 * W2 / (Rs * R) + W2 / R ^ 2) R = 2 * W0 - 2 * W2 / (Rs * R) := by
  subst eEmod
  have hder : HasDerivAt (fun R ↦ W0 - 2 * W2 / (Rs * R) + W2 / R ^ 2) _ R :=
    (((hasDerivAt_const _ (2 * W2)).fun_div ((hasDerivAt_id' _).const_mul Rs) (by positivity)).const_sub W0).fun_add ((hasDerivAt_const _ W2).fun_div ((hasDerivAt_id' _).fun_pow 2) (by positivity))
  rw [hder.deriv]
  field_simp
  ring

/-- The slope dE/dR of the model curve vanishes at R = Rs. -/
theorem model_curve_stationary_at_bond_length (W0 W2 Rs : ℝ) (hW0 : 0 < W0) (hW2 : 0 < W2) (hRs : 0 < Rs) :
    deriv (fun R ↦ W0 - 2 * W2 / (Rs * R) + W2 / R ^ 2) Rs = 0 := by
  have hder : HasDerivAt (fun R ↦ W0 - 2 * W2 / (Rs * R) + W2 / R ^ 2) _ Rs :=
    (((hasDerivAt_const _ (2 * W2)).fun_div ((hasDerivAt_id' _).const_mul Rs) (by positivity)).const_sub W0).fun_add ((hasDerivAt_const _ W2).fun_div ((hasDerivAt_id' _).fun_pow 2) (by positivity))
  rw [hder.deriv]
  ring

/-- In atomic units, the repulsion of two charges +q/2 a distance R apart and their attraction to a charge −q at the midpoint sum to −7q²/(4R). -/
theorem coulomb_energy_of_three_point_charges (R q : ℝ) (hR : 0 < R) (hq : 0 < q) :
    (q / 2) ^ 2 / R - 2 * (q / 2) * q / (R / 2) = (-7) * q ^ 2 / (4 * R) := by
  ring

/-- With W2 = ks·Rs⁴/2 and R = r·Rs, the model energy measured from W0 is D·(1/r² − 2/r), where D = ks·Rs²/2. -/
theorem model_curve_in_reduced_form (W0 Rs ks r : ℝ) (hW0 : 0 < W0) (hRs : 0 < Rs) (hks : 0 < ks) (hr : 0 < r) :
    W0 - 2 * (ks * Rs ^ 4 / 2) / (Rs * (r * Rs)) + ks * Rs ^ 4 / 2 / (r * Rs) ^ 2 - W0 = ks * Rs ^ 2 / 2 * (1 / r ^ 2 - 2 / r) := by
  field_simp
  ring

/-- For a fractional stretch t = r − 1 > 0, the energy above the bottom of the well in units of D, 1 + 1/r² − 2/r, equals t²/(1 + t)². -/
theorem reduced_energy_of_stretched_bond (t : ℝ) (ht : 0 < t) :
    1 + 1 / (1 + t) ^ 2 - 2 / (1 + t) = t ^ 2 / (1 + t) ^ 2 := by
  field_simp
  ring

/-- The level energy measured from W0 in units of Bₑ is −g⁴/(s + lam)². Its derivative with respect to y = J(J+1) at y = 0, the rotational constant in units of Bₑ, is g⁴/(λ₀·(s + λ₀)³) with λ₀ = √(g² + ¼). -/
theorem rotational_constant_from_level_formula (s g : ℝ) (hs : 0 < s) (hg : 0 < g) (hne : (s + √(g ^ 2 + 1 / 4 + 0)) ^ 2 ≠ 0) :
    deriv (fun y ↦ (-g ^ 4) / (s + √(g ^ 2 + 1 / 4 + y)) ^ 2) 0 = g ^ 4 / (√(g ^ 2 + 1 / 4) * (s + √(g ^ 2 + 1 / 4)) ^ 3) := by
  have hder : HasDerivAt (fun y ↦ (-g ^ 4) / (s + √(g ^ 2 + 1 / 4 + y)) ^ 2) _ 0 :=
    (hasDerivAt_const _ (-g ^ 4)).fun_div (((((hasDerivAt_id' _).const_add (g ^ 2 + 1 / 4)).sqrt (by positivity)).const_add s).fun_pow 2) (by positivity)
  rw [hder.deriv]
  field_simp
  ring

/-- With t = 1/s, the ratio of the binding energy to its hydrogen-like form D·g²/s² is 1/(1 + lam·t)². Its derivative with respect to t at t = 0 is −2·lam. -/
theorem binding_energy_first_order_coefficient_large_s (lam : ℝ) (hlam : 0 < lam) (hne : (1 + lam * 0) ^ 2 ≠ 0) :
    deriv (fun t ↦ 1 / (1 + lam * t) ^ 2) 0 = (-2) * lam := by
  have hder : HasDerivAt (fun t ↦ 1 / (1 + lam * t) ^ 2) _ 0 :=
    (hasDerivAt_const _ 1).fun_div ((((hasDerivAt_id' _).const_mul lam).const_add 1).fun_pow 2) (by positivity)
  rw [hder.deriv]
  ring

/-- The ratio of the binding energy to its plateau value D·g²/lam² is lam²/(s + lam)². With s treated as continuous, its derivative with respect to s at s = 0 is −2/lam. -/
theorem binding_energy_first_order_coefficient_small_s (lam : ℝ) (hlam : 0 < lam) (hne : (0 + lam) ^ 2 ≠ 0) :
    deriv (fun s ↦ lam ^ 2 / (s + lam) ^ 2) 0 = (-2) / lam := by
  have hder : HasDerivAt (fun s ↦ lam ^ 2 / (s + lam) ^ 2) _ 0 :=
    (hasDerivAt_const _ (lam ^ 2)).fun_div (((hasDerivAt_id' _).add_const lam).fun_pow 2) (by positivity)
  rw [hder.deriv]
  field_simp
  ring

/-- At fixed force constant ks, the bond charge q = √(4·ks·Rs³/7) satisfies Rs·d(ln q)/dRs = 3/2. -/
theorem bond_charge_log_derivative_three_halves (Rs ks : ℝ) (hRs : 0 < Rs) (hks : 0 < ks) :
    Rs * deriv (fun Rs ↦ log (√(4 * ks * Rs ^ 3 / 7))) Rs = 3 / 2 := by
  have hder : HasDerivAt (fun Rs ↦ log (√(4 * ks * Rs ^ 3 / 7))) _ Rs :=
    (((((hasDerivAt_id' _).fun_pow 3).const_mul (4 * ks)).div_const 7).sqrt (by positivity)).log (by positivity)
  rw [hder.deriv]
  field_simp
  rw [Real.sq_sqrt (by positivity)]
  ring

end VirialRelationsAndRovibrationalLevelsIn
